import Mathlib

/-!
# Sensitivity of the parallel efficiency of 2.5D matrix multiplication to two timings

Two dense matrices of fixed order are multiplied by the 2.5D algorithm with c replicas. Each processor's memory is fixed and filled, so the number of processors is proportional to c. Latency is neglected, and communication is free of contention and does not overlap arithmetic. In this model the scaled time y_c = c·T_c, where T_c is the time per product, is linear in c, so the timings at c = 1 and c = 8 determine it.

In the theorems, ya is y₁ = T₁, yb is y₈ = 8·T₈, and us is the weight (c − 1)/7, which exceeds 1 when extrapolating beyond c = 8. The predicted scaled time is y_c = (1 − us)·ya + us·yb, and the parallel efficiency is E = ya/y_c. The expressions ya·∂(ln E)/∂ya and yb·∂(ln E)/∂yb are the logarithmic sensitivities of E to the two timings.
-/

open Real

namespace SensitivityOfTheParallelEfficiencyOf

/-- For positive ya, yb and us and nonzero y_c, the logarithmic sensitivity of the parallel efficiency to the one-replica time, at fixed yb and us, is ya·∂(ln E)/∂ya = us·yb/y_c. -/
theorem efficiency_log_sensitivity_to_one_replica_time (ya yb us : ℝ) (hya : 0 < ya) (hyb : 0 < yb) (hus : 0 < us)
    (hne : (1 - us) * ya + us * yb ≠ 0) :
    ya * deriv (fun ya ↦ log (ya / ((1 - us) * ya + us * yb))) ya = us * yb / ((1 - us) * ya + us * yb) := by
  have hder : HasDerivAt (fun ya ↦ log (ya / ((1 - us) * ya + us * yb))) _ ya :=
    ((hasDerivAt_id' _).fun_div (((hasDerivAt_id' _).const_mul (1 - us)).add_const (us * yb)) hne).log (by positivity)
  rw [hder.deriv]
  field_simp
  ring

/-- For positive ya, yb and us and nonzero y_c, the logarithmic sensitivity of the parallel efficiency to the scaled eight-replica time, at fixed ya and us, is yb·∂(ln E)/∂yb = −us·yb/y_c. -/
theorem efficiency_log_sensitivity_to_eight_replica_time (ya yb us : ℝ) (hya : 0 < ya) (hyb : 0 < yb) (hus : 0 < us)
    (hne : (1 - us) * ya + us * yb ≠ 0) :
    yb * deriv (fun yb ↦ log (ya / ((1 - us) * ya + us * yb))) yb = (-us) * yb / ((1 - us) * ya + us * yb) := by
  have hder : HasDerivAt (fun yb ↦ log (ya / ((1 - us) * ya + us * yb))) _ yb :=
    ((hasDerivAt_const _ ya).fun_div (((hasDerivAt_id' _).const_mul us).const_add ((1 - us) * ya)) hne).log (by positivity)
  rw [hder.deriv]
  field_simp
  ring

end SensitivityOfTheParallelEfficiencyOf
